import Mathlib

/-!
# Fragment overlap and the height of the Kohn–Sham peak after charge transfer

After charge transfer, two electrons form a Heitler–London singlet built from the positive, normalised ground states f and g of a spherical one-electron donor and acceptor. In atomic units, their ionisation energies are a²/2 and b²/2. On the axis between the centres, the tails of f and g are taken as pure exponentials with decay constants a > 0 and b > 0. The overlap integral is s = ∫fg d³r, and the density is taken as static.

The Kohn–Sham potential, measured from the orbital energy, is then a level interpolating between the fragments' values of ionisation energy plus potential, together with an excess above that level. On the axis, this excess peaks where the tails cross, at the height Ppeak = (a + b)²/8 · (1 − s)/(1 + s). The theorems take this expression as given and describe its dependence on s.
-/

open Real

namespace FragmentOverlapAndTheHeightOf

/-- For positive overlap s, the peak height equals (a + b)²/8 times 1 − 2s + 2s²/(1 + s). -/
theorem peak_height_split_by_order_in_overlap (a b s Ppeak : ℝ) (ha : 0 < a) (hb : 0 < b) (hs : 0 < s)
    (ePpeak : Ppeak = (a + b) ^ 2 / 8 * (1 - s) / (1 + s)) :
    Ppeak = (a + b) ^ 2 / 8 * (1 - 2 * s + 2 * s ^ 2 / (1 + s)) := by
  subst ePpeak
  field_simp
  ring

/-- At zero overlap, the expression for the peak height equals (a + b)²/8. -/
theorem peak_height_at_zero_overlap (a b : ℝ) (ha : 0 < a) (hb : 0 < b) :
    (a + b) ^ 2 / 8 * (1 - 0) / (1 + 0) = (a + b) ^ 2 / 8 := by
  ring

/-- At fixed a and b, the derivative of the peak height with respect to the overlap s is −(a + b)²/4 at s = 0. -/
theorem peak_height_slope_at_zero_overlap (a b : ℝ) (ha : 0 < a) (hb : 0 < b) :
    deriv (fun s ↦ (a + b) ^ 2 / 8 * (1 - s) / (1 + s)) 0 = (-(a + b) ^ 2) / 4 := by
  have hder : HasDerivAt (fun s ↦ (a + b) ^ 2 / 8 * (1 - s) / (1 + s)) _ 0 :=
    (((hasDerivAt_id' _).const_sub 1).const_mul ((a + b) ^ 2 / 8)).fun_div ((hasDerivAt_id' _).const_add 1) (by positivity)
  rw [hder.deriv]
  ring

end FragmentOverlapAndTheHeightOf
